import Mathlib

/-!
# Peak stress and apparent strength in an off-centre pull test

A circular bonded layer of diameter Ds is pulled between rigid studs, one free to tilt, by a tensile force Fs whose line misses the centre by the eccentricity es. The intact layer acts as uniform linear springs, equally stiff in tension and compression, and displacements are small. The normal stress (tension positive) at coordinate x, measured from the centre toward the offset, is then Fs/A + Fs·es·x/I = (Fs/A)(1 + 16·es·x/Ds²), with area A = π·Ds²/4 and second moment of area I = π·Ds⁴/64. The first term is the mean stress, the second the bending stress. The joint is assumed to break when its peak stress reaches the strength sc. The apparent strength is the failure load divided by A. Ds, Fs, es and sc are positive. The theorems are algebra and calculus steps that start from this stress field.
-/

open Real

namespace PeakStressAndApparentStrengthIn

/-- At the edge x = Ds/2, toward which the force is displaced, mean stress plus bending stress equals the mean stress 4·Fs/(π·Ds²) times 1 + 8·es/Ds. This is the peak stress. -/
theorem stress_at_near_edge (Ds Fs es : ℝ) (hDs : 0 < Ds) (hFs : 0 < Fs) (hes : 0 < es) :
    Fs / (π * Ds ^ 2 / 4) + Fs * es * (Ds / 2) / (π * Ds ^ 4 / 64) = 4 * Fs / (π * Ds ^ 2) * (1 + 8 * es / Ds) := by
  field_simp
  ring

/-- The bending stress Fs·es·x/I at the edge x = Ds/2 equals 32·Fs·es/(π·Ds³). -/
theorem bending_stress_at_near_edge (Ds Fs es : ℝ) (hDs : 0 < Ds) (hFs : 0 < Fs) (hes : 0 < es) :
    Fs * es * (Ds / 2) / (π * Ds ^ 4 / 64) = 32 * Fs * es / (π * Ds ^ 3) := by
  field_simp
  ring

/-- At the opposite edge x = −Ds/2, mean stress plus bending stress equals the mean stress times 1 − 8·es/Ds. -/
theorem stress_at_far_edge (Ds Fs es : ℝ) (hDs : 0 < Ds) (hFs : 0 < Fs) (hes : 0 < es) :
    Fs / (π * Ds ^ 2 / 4) + Fs * es * ((-Ds) / 2) / (π * Ds ^ 4 / 64) = 4 * Fs / (π * Ds ^ 2) * (1 - 8 * es / Ds) := by
  field_simp
  ring

/-- On the line x = −Ds²/(16·es), the ratio 16·es·x/Ds² of bending stress to mean stress equals −1. -/
theorem bending_cancels_mean_stress_on_zero_stress_line (Ds es : ℝ) (hDs : 0 < Ds) (hes : 0 < es) :
    16 * es * ((-Ds ^ 2) / (16 * es)) / Ds ^ 2 = -1 := by
  field_simp

/-- Under the load A·sc/(1 + 8·es/Ds), the peak stress equals the strength sc. -/
theorem peak_stress_at_failure_load_eq_strength (Ds es sc : ℝ) (hDs : 0 < Ds) (hes : 0 < es) (hsc : 0 < sc) :
    4 * (π * Ds ^ 2 / 4 * sc / (1 + 8 * es / Ds)) / (π * Ds ^ 2) * (1 + 8 * es / Ds) = sc := by
  field_simp

/-- With 1/(1 + 8·es/Ds) as the ratio of apparent strength to strength, the fractional shortfall, one minus this ratio, equals 8·es/(Ds + 8·es). -/
theorem fractional_shortfall_of_apparent_strength (Ds es : ℝ) (hDs : 0 < Ds) (hes : 0 < es) :
    1 - 1 / (1 + 8 * es / Ds) = 8 * es / (Ds + 8 * es) := by
  field_simp
  ring

/-- The derivative of the fractional shortfall 8·es/(Ds + 8·es) with respect to the eccentricity es is 8·Ds/(Ds + 8·es)². -/
theorem deriv_shortfall_wrt_eccentricity (Ds es : ℝ) (hDs : 0 < Ds) (hes : 0 < es) :
    deriv (fun es ↦ 8 * es / (Ds + 8 * es)) es = 8 * Ds / (Ds + 8 * es) ^ 2 := by
  have hder : HasDerivAt (fun es ↦ 8 * es / (Ds + 8 * es)) _ es :=
    ((hasDerivAt_id' _).const_mul 8).fun_div (((hasDerivAt_id' _).const_mul 8).const_add Ds) (by positivity)
  rw [hder.deriv]
  ring

/-- At fixed force and diameter, the derivative of the natural logarithm of the peak stress with respect to the eccentricity es is 8/(Ds + 8·es). -/
theorem deriv_log_peak_stress_wrt_eccentricity (Ds Fs es : ℝ) (hDs : 0 < Ds) (hFs : 0 < Fs) (hes : 0 < es) :
    deriv (fun es ↦ log (4 * Fs / (π * Ds ^ 2) * (1 + 8 * es / Ds))) es = 8 / (Ds + 8 * es) := by
  have hder : HasDerivAt (fun es ↦ log (4 * Fs / (π * Ds ^ 2) * (1 + 8 * es / Ds))) _ es :=
    (((((hasDerivAt_id' _).const_mul 8).div_const Ds).const_add 1).const_mul (4 * Fs / (π * Ds ^ 2))).log (by positivity)
  rw [hder.deriv]
  field_simp

end PeakStressAndApparentStrengthIn
